import Mathlib

/-!
# Densification of a ceramic tape held in its plane

A porous, isotropic, linearly viscous ceramic tape sinters uniformly at fixed temperature. Its mass and the density of its pore-free solid are constant, so its relative density is inversely proportional to the product of its three side lengths. In the first theorem, t is time and p, q, r are constant, positive shrinkage rates of the sides (minus the true strain rates). The relative density is then proportional to exp(pt)·exp(qt)·exp(rt).

A tape held rigidly in its plane, with no stress along its thickness, densifies at (1 + n)/(3(1 − n)) times the rate of a free tape at equal density, where n is the viscous Poisson ratio. In the other theorems, x is the relative density and fx is this ratio of rates. The assumed model laws are n = x/2 and a free densification rate k(1 − x), with constant k > 0.
-/

open Real

namespace DensificationOfACeramicTapeHeld

/-- If the three sides shrink at constant positive rates p, q and r, then at any time t > 0 the time derivative of the logarithm of the density factor exp(pt)·exp(qt)·exp(rt) is p + q + r. -/
theorem log_density_rate_eq_sum_of_shrinkage_rates (t p q r : ℝ) (ht : 0 < t) (hp : 0 < p) (hq : 0 < q) (hr : 0 < r) :
    deriv (fun t ↦ log (exp (p * t) * exp (q * t) * exp (r * t))) t = p + q + r := by
  have hder : HasDerivAt (fun t ↦ log (exp (p * t) * exp (q * t) * exp (r * t))) _ t :=
    ((((hasDerivAt_id' _).const_mul p).exp.fun_mul ((hasDerivAt_id' _).const_mul q).exp).fun_mul ((hasDerivAt_id' _).const_mul r).exp).log (by positivity)
  rw [hder.deriv]
  field_simp

/-- With the viscous Poisson ratio n = x/2, the ratio (1 + n)/(3(1 − n)) of held to free densification rate equals fx = (2 + x)/(3(2 − x)). -/
theorem held_to_free_rate_ratio_in_terms_of_density (x fx : ℝ) (hx : 0 < x) (hne : 3 * (2 - x) ≠ 0) (hne1 : 3 * (1 - x / 2) ≠ 0)
    (efx : fx = (2 + x) / (3 * (2 - x))) :
    (1 + x / 2) / (3 * (1 - x / 2)) = fx := by
  subst efx
  field_simp

/-- For fx = (2 + x)/(3(2 − x)), the quantity 1/((1 − x)·fx), which is k times the held tape's time per unit of density, splits into the free tape's term 1/(1 − x) plus a delay term 4/(2 + x). -/
theorem held_time_per_unit_density_partial_fractions (x fx : ℝ) (hx : 0 < x) (hne : 3 * (2 - x) ≠ 0) (hne1 : (1 - x) * fx ≠ 0)
    (hne2 : 1 - x ≠ 0) (efx : fx = (2 + x) / (3 * (2 - x))) :
    1 / ((1 - x) * fx) = 1 / (1 - x) + 4 / (2 + x) := by
  subst efx
  field_simp
  ring

end DensificationOfACeramicTapeHeld
